import Mathlib

/-!
# Transmission of a symmetric lattice with resistive arms

A symmetric lattice two-port has two straight arms of impedance Z_a and two crossed arms of impedance Z_b. Both ports have the real reference impedance Z₀ > 0. The transmission is S₂₁ = Z₀(Z_b − Z_a)/((Z_a + Z₀)(Z_b + Z₀)), and the arms are taken as resistive, with Z_a and Z_b real and positive.

In transmission_as_difference_of_arm_terms, a = Z_a/Z₀ and b = Z_b/Z₀ are the arm impedances relative to the reference impedance, and D = (1 + a)(1 + b) is the denominator of S₂₁ = (b − a)/D. In the two theorems on derivatives, a = Z_a and b = Z_b are the arm impedances themselves. The variable s is Z₀ in transmission_slope_at_zero_reference_impedance and 1/Z₀ in transmission_slope_at_zero_inverse_reference_impedance.
-/

open Real

namespace TransmissionOfASymmetricLatticeWith

/-- The transmission (b − a)/((1 + a)(1 + b)) equals the difference of two terms, 1/(1 + a) for the straight arms and 1/(1 + b) for the crossed arms. -/
theorem transmission_as_difference_of_arm_terms (a b D : ℝ) (ha : 0 < a) (hb : 0 < b) (eD : D = (1 + a) * (1 + b)) :
    (b - a) / D = 1 / (1 + a) - 1 / (1 + b) := by
  subst eD
  field_simp
  ring

/-- The derivative of the transmission with respect to the reference impedance Z₀, taken at Z₀ = 0, is 1/Z_a − 1/Z_b. -/
theorem transmission_slope_at_zero_reference_impedance (a b : ℝ) (ha : 0 < a) (hb : 0 < b) (hne : 0 + a ≠ 0) (hne1 : 0 + b ≠ 0) :
    deriv (fun s ↦ s / (s + a) - s / (s + b)) 0 = 1 / a - 1 / b := by
  have hder : HasDerivAt (fun s ↦ s / (s + a) - s / (s + b)) _ 0 :=
    ((hasDerivAt_id' _).fun_div ((hasDerivAt_id' _).add_const a) (by positivity)).fun_sub ((hasDerivAt_id' _).fun_div ((hasDerivAt_id' _).add_const b) (by positivity))
  rw [hder.deriv]
  field_simp
  ring

/-- The derivative of the transmission with respect to the inverse reference impedance 1/Z₀, taken at 1/Z₀ = 0, is Z_b − Z_a. -/
theorem transmission_slope_at_zero_inverse_reference_impedance (a b : ℝ) (ha : 0 < a) (hb : 0 < b) (hne : 1 + a * 0 ≠ 0) (hne1 : 1 + b * 0 ≠ 0) :
    deriv (fun s ↦ 1 / (1 + a * s) - 1 / (1 + b * s)) 0 = b - a := by
  have hder : HasDerivAt (fun s ↦ 1 / (1 + a * s) - 1 / (1 + b * s)) _ 0 :=
    ((hasDerivAt_const _ 1).fun_div (((hasDerivAt_id' _).const_mul a).const_add 1) (by positivity)).fun_sub ((hasDerivAt_const _ 1).fun_div (((hasDerivAt_id' _).const_mul b).const_add 1) (by positivity))
  rw [hder.deriv]
  ring

end TransmissionOfASymmetricLatticeWith
